import Mathlib

/-!
# Low-density exchange-correlation energy and a two-electron exponential density

In atomic units, a density n is scaled to γ³n(γr), with g = γ. At strong coupling λ (lam), electron repulsion minus Hartree energy is assumed to be W ≈ Wi + Wp/√λ for the unscaled density, Wp being the zero-point coefficient. Etrial is a trial exchange-correlation energy whose γ^(3/2) term has coefficient cc·Wp. Ttwo is the kinetic correlation energy obtained from it by the scaling relation.

For two electrons, dens is the exponential density at radius r, wt the r-derivative of the enclosed density fraction, and Uh the Hartree energy. Harmonic oscillations about strictly correlated positions are assumed, with frequencies √λ·ω∥ (radial) and √λ·ω⊥ (two transverse directions); Om is the density average of ω∥+2ω⊥. The minimum F of kinetic energy plus λ times repulsion at fixed density is then approximately λ(Wi+Uh) + √λ·Om/2. The Hellmann–Feynman theorem gives W = dF/dλ − Uh.
-/

open Real

namespace LowDensityExchangeCorrelationEnergyAnd

/-- For the trial exchange-correlation energy Etrial = γ·Wi + cc·γ^(3/2)·Wp, the kinetic correlation energy Ttwo = γ·dEtrial/dγ − Etrial equals (cc/2)·γ^(3/2)·Wp. -/
theorem kinetic_correlation_of_trial_energy_by_scaling (g Wp cc Wi Etrial Ttwo : ℝ) (hg : 0 < g) (hWp : 0 < Wp) (hcc : 0 < cc)
    (eEtrial : Etrial = g * Wi + cc * (√g) ^ 3 * Wp)
    (eTtwo : Ttwo = g * deriv (fun g ↦ g * Wi + cc * (√g) ^ 3 * Wp) g - Etrial) :
    Ttwo = cc / 2 * (√g) ^ 3 * Wp := by
  subst eTtwo eEtrial
  have hder : HasDerivAt (fun g ↦ g * Wi + cc * (√g) ^ 3 * Wp) _ g :=
    ((hasDerivAt_id' _).mul_const Wi).fun_add (((((hasDerivAt_id' _).sqrt (by positivity)).fun_pow 3).const_mul cc).mul_const Wp)
  rw [hder.deriv]
  grind

/-- For the two-electron density (2/π)e^(−2r), the radial weight 4r²e^(−2r) equals 2πr² times the density, that is, half the number of electrons per unit radius. -/
theorem radial_weight_eq_half_shell_density (r dens wt : ℝ) (hr : 0 < r) (edens : dens = 2 / π * exp ((-2) * r))
    (ewt : wt = 4 * r ^ 2 * exp ((-2) * r)) :
    wt = 2 * π * r ^ 2 * dens := by
  subst ewt edens
  field_simp
  ring

/-- The derivative with respect to λ of the strong-coupling expression λ(Wi + 5/4) + √λ·Om/2, minus the Hartree energy 5/4, equals Wi + (Om/4)/√λ. -/
theorem coupling_derivative_of_harmonic_energy_sub_hartree (lam Om Wi Uh : ℝ) (hlam : 0 < lam) (hOm : 0 < Om) (eUh : Uh = 5 / 4) :
    deriv (fun lam ↦ lam * (Wi + 5 / 4) + √lam * Om / 2) lam - Uh = Wi + Om / 4 / √lam := by
  subst eUh
  have hder : HasDerivAt (fun lam ↦ lam * (Wi + 5 / 4) + √lam * Om / 2) _ lam :=
    ((hasDerivAt_id' _).mul_const (Wi + 5 / 4)).fun_add ((((hasDerivAt_id' _).sqrt (by positivity)).mul_const Om).div_const 2)
  rw [hder.deriv]
  ring

end LowDensityExchangeCorrelationEnergyAnd
